import Mathlib

/-!
# Feedback stabilisation of an electrostatic mirror with a lagging sensor

A rigid mirror plate on a linear spring is attracted by a fixed electrode. The field in the gap is uniform, and the attractive force is C0·VV²/(2(G0 − X)²), where VV is the voltage, G0 the rest gap, X the displacement from rest towards the electrode, and C0 the vacuum permittivity times the plate area.

The mirror is held at an unstable equilibrium. A sensor with first-order lag time T1 reads its position, and the voltage is corrected without delay in proportion to the reading. M1 is the mass, B1 the damping coefficient, and −N1 the net stiffness at fixed voltage, with N1 > 0.

Small deviations vary as exp(st), and s obeys a cubic equation. Divided by its leading coefficient, the cubic is written (s + p)(s² + qs + r), with real p, q and r.
-/

open Real

namespace FeedbackStabilisationOfAnElectrostaticMirror

/-- At fixed plate position, the derivative of the electrostatic force with respect to the voltage is twice the force divided by the voltage. -/
theorem deriv_force_voltage_eq_two_mul_force_div_voltage (X G0 C0 VV : ℝ) (hX : 0 < X) (hG0 : 0 < G0) (hC0 : 0 < C0) (hVV : 0 < VV)
    (hne : 2 * (G0 - X) ^ 2 ≠ 0) :
    deriv (fun VV ↦ C0 * VV ^ 2 / (2 * (G0 - X) ^ 2)) VV = 2 * (C0 * VV ^ 2 / (2 * (G0 - X) ^ 2)) / VV := by
  have hder : HasDerivAt (fun VV ↦ C0 * VV ^ 2 / (2 * (G0 - X) ^ 2)) _ VV :=
    (((hasDerivAt_id' _).fun_pow 2).const_mul C0).div_const (2 * (G0 - X) ^ 2)
  rw [hder.deriv]
  field_simp
  ring

/-- For the cubic (s + p)(s² + qs + r) with positive p, q and r, the product of the s² and s coefficients minus the constant term equals q(p² + pq + r). -/
theorem cubic_stability_difference_factorization (p q r : ℝ) (hp : 0 < p) (hq : 0 < q) (hr : 0 < r) :
    (p + q) * (p * q + r) - p * r = q * (p ^ 2 + p * q + r) := by
  ring

/-- The upper bound B1/T1 + B1²/M1 − B1·N1·T1/M1 on the feedback stiffness minus the lower bound N1 equals (B1 − N1·T1)(1/T1 + B1/M1). -/
theorem feedback_stiffness_window_width_factorization (M1 B1 T1 N1 : ℝ) (hM1 : 0 < M1) (hB1 : 0 < B1) (hT1 : 0 < T1) (hN1 : 0 < N1) :
    B1 / T1 + B1 ^ 2 / M1 - B1 * N1 * T1 / M1 - N1 = (B1 - N1 * T1) * (1 / T1 + B1 / M1) := by
  field_simp
  ring

end FeedbackStabilisationOfAnElectrostaticMirror
